import Mathlib

/-!
# Selectivity of Pt deposition certified by a null result in Rutherford backscattering

Atomic layer deposition leaves Pt with equivalent thickness (atoms per area divided by a reference density) Gs on a growth area and xs on a non-growth area. The selectivity is (Gs − xs)/(Gs + xs), and ss is its target value. Backscattering from a representative spot of the non-growth area gives the mean count b + k·xs, with background b and sensitivity k; b, k and Gs are known exactly. A count not exceeding a threshold m > b is a null result.

If the count is noise-free, a null result limits xs to the threshold thickness Ls = (m − b)/k. With Poisson noise and large m, the upper limit at a chosen confidence is approximately Ls·(1 + ds). Here ds = z√m/(m − b) is the relative first correction, and z > 0 is the standard normal quantile of that confidence.
-/

open Real

namespace SelectivityOfPtDepositionCertifiedBy

/-- For positive thicknesses, the derivative of the selectivity with respect to the non-growth thickness xs, at fixed growth thickness Gs, is −2·Gs/(Gs + xs)². -/
theorem selectivity_deriv_wrt_nongrowth_thickness (Gs xs : ℝ) (hGs : 0 < Gs) (hxs : 0 < xs) :
    deriv (fun xs ↦ (Gs - xs) / (Gs + xs)) xs = (-2) * Gs / (Gs + xs) ^ 2 := by
  have hder : HasDerivAt (fun xs ↦ (Gs - xs) / (Gs + xs)) _ xs :=
    ((hasDerivAt_id' _).const_sub Gs).fun_div ((hasDerivAt_id' _).const_add Gs) (by positivity)
  rw [hder.deriv]
  ring

/-- With the threshold thickness Ls > 0 on the non-growth area and the thickness Ls·(1 + ss)/(1 − ss) on the growth area, the selectivity equals the target ss > 0, provided the denominators are nonzero. -/
theorem selectivity_eq_target_at_required_growth_thickness (Ls ss : ℝ) (hLs : 0 < Ls) (hss : 0 < ss) (hne : Ls * (1 + ss) / (1 - ss) + Ls ≠ 0)
    (hne1 : 1 - ss ≠ 0) :
    (Ls * (1 + ss) / (1 - ss) - Ls) / (Ls * (1 + ss) / (1 - ss) + Ls) = ss := by
  field_simp
  ring

/-- For positive Gs, Ls and ds, raising the non-growth thickness from Ls to the corrected limit Ls·(1 + ds) at fixed Gs changes the selectivity by −2·Gs·Ls·ds/[(Gs + Ls)·(Gs + Ls·(1 + ds))]. -/
theorem selectivity_change_from_corrected_upper_limit (Gs Ls ds : ℝ) (hGs : 0 < Gs) (hLs : 0 < Ls) (hds : 0 < ds) :
    (Gs - Ls * (1 + ds)) / (Gs + Ls * (1 + ds)) - (Gs - Ls) / (Gs + Ls) = (-2) * Gs * Ls * ds / ((Gs + Ls) * (Gs + Ls * (1 + ds))) := by
  field_simp
  ring

/-- With the thickness Gs > 0 on the growth area and Gs·(1 − ss)/(1 + ss) on the non-growth area, the selectivity equals the target ss > 0. -/
theorem selectivity_eq_target_at_boundary_nongrowth_thickness (Gs ss : ℝ) (hGs : 0 < Gs) (hss : 0 < ss) (hne : Gs + Gs * (1 - ss) / (1 + ss) ≠ 0) :
    (Gs - Gs * (1 - ss) / (1 + ss)) / (Gs + Gs * (1 - ss) / (1 + ss)) = ss := by
  field_simp
  ring

end SelectivityOfPtDepositionCertifiedBy
